import Mathlib

/-!
# Nodule grown by conformal coating of a sphere on a flat substrate

A rigid sphere of diameter dd > 0 rests on a flat substrate and is coated to a thickness tt > 0, measured on the flat film far from the sphere. Growth is assumed conformal: the coated solid consists of all points within distance tt of the initial solid. It is therefore the union of a flat film of height tt and a ball of radius dd/2 + tt, centred at height dd/2. Heights are measured from the substrate.

The two surfaces meet in a circle, the rim of the nodule, whose plane lies at signed height tt − dd/2 above the sphere's centre. The rim's polar angle θ, measured at that centre from the upward vertical, has cos θ = (2·tt − dd)/(2·tt + dd). The theorems are algebraic identities between the lengths of this geometry.
-/

open Real

namespace NoduleGrownByConformalCoatingOf

/-- The squared rim radius, given by Pythagoras as (dd/2 + tt)² − (tt − dd/2)², equals 2·dd·tt. -/
theorem rim_radius_squared (dd tt : ℝ) (hdd : 0 < dd) (htt : 0 < tt) :
    (dd / 2 + tt) ^ 2 - (tt - dd / 2) ^ 2 = 2 * dd * tt := by
  ring

/-- The squared diameter of the coated ball, (dd + 2·tt)², minus the squared rim diameter, 8·dd·tt, equals (dd − 2·tt)². -/
theorem ball_diameter_sq_sub_rim_diameter_sq (dd tt : ℝ) (hdd : 0 < dd) (htt : 0 < tt) :
    (dd + 2 * tt) ^ 2 - 8 * dd * tt = (dd - 2 * tt) ^ 2 := by
  ring

/-- A point on the uncoated sphere at the rim's polar angle θ has height (dd/2)·(1 + cos θ), with cos θ = (2·tt − dd)/(2·tt + dd). The film height tt minus this height equals tt·cos θ. -/
theorem depth_of_sphere_point_at_rim_angle (dd tt : ℝ) (hdd : 0 < dd) (htt : 0 < tt) :
    tt - dd / 2 * (1 + (2 * tt - dd) / (2 * tt + dd)) = tt * (2 * tt - dd) / (2 * tt + dd) := by
  field_simp
  ring

end NoduleGrownByConformalCoatingOf
